import Mathlib

/-!
# Cluster approximations of the Ising model: reduced temperatures and the inverse susceptibility of the square approximation

Spins ±1 on a lattice have nearest-neighbour coupling J > 0 and order below a transition temperature. Tt is the temperature, Tc the transition temperature of a cluster approximation, and Ts that of the infinite lattice.

The second theorem concerns the cluster variation method on the simple cubic lattice, above the transition, with square, pair and site weighted 3, −9 and 7. Here u = tanh 2K₄, where K₄ is the effective dimensionless bond coupling in the square's Boltzmann distribution. At zero field, cu is the nearest-neighbour spin correlation and V4 the mean squared total spin of the square. The symbol gsum is 1/(kB·Tt·χ), with kB Boltzmann's constant and χ the zero-field susceptibility per site. The expressions for V4 and cu in terms of u, and for gsum as a weighted sum over the three clusters, are taken as premises.
-/

open Real

namespace ClusterApproximationsOfTheIsingModel

/-- For positive temperatures, t − δ = (1 + δ)ε. Here t = (Tt − Ts)/Ts is the reduced distance from the true transition, δ = (Tc − Ts)/Ts the relative error in the transition temperature, and ε = (Tt − Tc)/Tc the reduced distance from the approximate transition. -/
theorem reduced_temperature_minus_transition_shift (Tt Tc Ts : ℝ) (hTt : 0 < Tt) (hTc : 0 < Tc) (hTs : 0 < Ts) :
    (Tt - Ts) / Ts - (Tc - Ts) / Ts = (1 + (Tc - Ts) / Ts) * (Tt - Tc) / Tc := by
  field_simp
  ring

/-- With V4 = 8(1 + u)/(2 − u²) and cu = u/(2 − u²), for u > 0 and nonzero denominators, the dimensionless inverse susceptibility gsum = 48/V4 − 18/(1 + cu) + 7 of the square approximation equals (1 − 2u)(2 − 3u)/(2 − u). -/
theorem square_cluster_inverse_susceptibility_factorises (u V4 cu gsum : ℝ) (hu : 0 < u) (hne : 2 - u ^ 2 ≠ 0) (hne1 : V4 ≠ 0) (hne2 : 1 + cu ≠ 0)
    (hne3 : 2 - u ≠ 0) (eV4 : V4 = 8 * (1 + u) / (2 - u ^ 2)) (ecu : cu = u / (2 - u ^ 2))
    (egsum : gsum = 48 / V4 - 18 / (1 + cu) + 7) :
    gsum = (1 - 2 * u) * (2 - 3 * u) / (2 - u) := by
  subst egsum ecu eV4
  grind

end ClusterApproximationsOfTheIsingModel
